import Mathlib

/-!
# Electron–phonon scattering in a metal: width, Landau interaction and detailed balance

Electrons in an isotropic band scatter off equilibrium phonons at temperature T (ħ = k_B = 1). Here z = ω/T is the electron frequency, measured from the chemical potential, over T; Om = Ω/T is the phonon energy over T. bo is the Bose function at Om; fe, fup, fdn are the Fermi function at z, z + Om, z − Om. rIn and rOut are the occupation factors for scattering in and out: integrating them with 2π a(Ω) dΩ, where a is the coupling spectrum, gives the rates.

lmb is the coupling λ = 2∫dΩ a/Ω, and Z = 1/(1 + λ) the quasiparticle weight at T = 0. X is the direction-averaged change of the quasiparticle distribution, integrated over quasiparticle energy. At T = 0 and fixed external potential, a disturbance near the Fermi level shifts the quasiparticle energy by δε, with δε = Zλ(X + δε) taken as given.
-/

open Real

namespace ElectronPhononScatteringInAMetal

/-- For one phonon energy, the in- and out-scattering factors rIn = (bo + 1)·fup + bo·fdn and rOut = (bo + 1)(1 − fdn) + bo(1 − fup) add up to 2·bo + 1 + fup − fdn, the occupation factor in the width. -/
theorem in_and_out_factors_sum_to_width_factor (Om z bo fdn fup rIn rOut : ℝ) (hOm : 0 < Om) (hne : exp Om - 1 ≠ 0)
    (ebo : bo = 1 / (exp Om - 1)) (efdn : fdn = 1 / (exp (z - Om) + 1))
    (efup : fup = 1 / (exp (z + Om) + 1)) (erIn : rIn = (bo + 1) * fup + bo * fdn)
    (erOut : rOut = (bo + 1) * (1 - fdn) + bo * (1 - fup)) :
    rIn + rOut = 2 * bo + 1 + fup - fdn := by
  subst erOut erIn efup efdn ebo
  ring

/-- For positive λ and X, the energy shift δε = λX satisfies δε = Zλ(X + δε), where Zλ = λ/(1 + λ). -/
theorem landau_shift_satisfies_self_consistency (X lmb : ℝ) (hX : 0 < X) (hlmb : 0 < lmb) :
    lmb / (1 + lmb) * (X + lmb * X) = lmb * X := by
  field_simp

/-- With Bose and Fermi occupations, the occupation factor for an electron dropping from ω + Ω to ω by phonon emission equals that for the reverse transition by absorption. -/
theorem emission_absorption_detailed_balance (Om z bo fe fup : ℝ) (hOm : 0 < Om) (hne : exp Om - 1 ≠ 0) (ebo : bo = 1 / (exp Om - 1))
    (efe : fe = 1 / (exp z + 1)) (efup : fup = 1 / (exp (z + Om) + 1)) :
    (bo + 1) * fup * (1 - fe) = bo * fe * (1 - fup) := by
  subst efup efe ebo
  simp only [Real.exp_add, Real.exp_sub, Real.exp_neg]
  field_simp
  ring

/-- With Bose and Fermi occupations, scattering in, rIn·(1 − fe), equals scattering out, rOut·fe. The integrand of the collision term thus vanishes at every electron frequency and positive phonon energy. -/
theorem equilibrium_scattering_in_equals_scattering_out (Om z fe bo fdn fup rIn rOut : ℝ) (hOm : 0 < Om) (hne : exp Om - 1 ≠ 0)
    (efe : fe = 1 / (exp z + 1)) (ebo : bo = 1 / (exp Om - 1))
    (efdn : fdn = 1 / (exp (z - Om) + 1)) (efup : fup = 1 / (exp (z + Om) + 1))
    (erIn : rIn = (bo + 1) * fup + bo * fdn)
    (erOut : rOut = (bo + 1) * (1 - fdn) + bo * (1 - fup)) :
    rIn * (1 - fe) = rOut * fe := by
  subst erOut erIn efup efdn ebo efe
  simp only [Real.exp_add, Real.exp_sub, Real.exp_neg]
  field_simp
  ring

end ElectronPhononScatteringInAMetal
